import Mathlib

/-!
# Oscillator strengths and shift factors of the dipole modes in a parabolic well with a quartic term and a tilted magnetic field

Electrons of effective mass m are confined along z by the potential m·wo²·z²/2 plus a perturbation u = m·wo²·z⁴/(2·Ls²); Ls is the length at which the two terms are equal. A uniform magnetic field with cyclotron frequency wc is tilted by the angle t from the z axis. For three electrons, Zc is the centre-of-mass coordinate along z, and za, zb, −(za + zb) are the offsets from it.

Without u, the upper and lower dipole modes have squared angular frequencies xp and xm, with difference Dl = xp − xm, and oscillator strengths fp and fm for polarisation along z. To first order in u, the relative shifts of the line centroids are gp·η and gm·η, where η = ⟨u″⟩/(2m·wo²) is averaged over the unperturbed ground-state density. The explicit expressions for Dl, xp, xm, fp, fm, gp and gm are taken as hypotheses.
-/

open Real

namespace OscillatorStrengthsAndShiftFactorsOf

/-- The quartic potential per unit mass, wo²·z⁴/(2·Ls²), has the derivative 2·wo²·z³/Ls² with respect to z. -/
theorem deriv_quartic_potential_per_mass (wo z Ls : ℝ) (hwo : 0 < wo) (hz : 0 < z) (hLs : 0 < Ls) :
    deriv (fun z ↦ wo ^ 2 * z ^ 4 / (2 * Ls ^ 2)) z = 2 * wo ^ 2 * z ^ 3 / Ls ^ 2 := by
  have hder : HasDerivAt (fun z ↦ wo ^ 2 * z ^ 4 / (2 * Ls ^ 2)) _ z :=
    (((hasDerivAt_id' _).fun_pow 4).const_mul (wo ^ 2)).div_const (2 * Ls ^ 2)
  rw [hder.deriv]
  ring

/-- For three electrons, the mean of the cubed positions equals Zc³, plus 3·Zc times the mean squared offset from the centre of mass, plus the mean cubed offset. -/
theorem mean_cubed_position_of_three_electrons (Zc za zb : ℝ) :
    ((Zc + za) ^ 3 + (Zc + zb) ^ 3 + (Zc - za - zb) ^ 3) / 3 = Zc ^ 3 + 3 * Zc * (za ^ 2 + zb ^ 2 + (za + zb) ^ 2) / 3 + (za ^ 3 + zb ^ 3 - (za + zb) ^ 3) / 3 := by
  ring

/-- For Dl ≠ 0, the oscillator strengths of the upper and lower modes for polarisation along z add up to 1. -/
theorem oscillator_strengths_sum_to_one (wo wc t Dl xm fm xp fp : ℝ) (hwo : 0 < wo) (hwc : 0 < wc) (ht : 0 < t) (hne : Dl ≠ 0)
    (eDl : Dl = √((wo ^ 2 + wc ^ 2) ^ 2 - 4 * wo ^ 2 * wc ^ 2 * (cos t) ^ 2))
    (exm : xm = (wo ^ 2 + wc ^ 2 - Dl) / 2) (efm : fm = (-(xm - wc ^ 2 * (cos t) ^ 2)) / Dl)
    (exp : xp = (wo ^ 2 + wc ^ 2 + Dl) / 2) (efp : fp = (xp - wc ^ 2 * (cos t) ^ 2) / Dl) :
    fp + fm = 1 := by
  subst efp exp efm exm eDl
  grind

/-- For nonzero Dl and xp, the upper mode's oscillator strength times wo², divided by its squared frequency, equals the shift factor gp = (1 + (wo² − wc²)/Dl)/2. -/
theorem upper_mode_shift_factor_from_oscillator_strength (wo wc t Dl xp fp gp : ℝ) (hwo : 0 < wo) (hwc : 0 < wc) (ht : 0 < t) (hne : Dl ≠ 0)
    (hne1 : xp ≠ 0) (eDl : Dl = √((wo ^ 2 + wc ^ 2) ^ 2 - 4 * wo ^ 2 * wc ^ 2 * (cos t) ^ 2))
    (exp : xp = (wo ^ 2 + wc ^ 2 + Dl) / 2) (efp : fp = (xp - wc ^ 2 * (cos t) ^ 2) / Dl)
    (egp : gp = (1 + (wo ^ 2 - wc ^ 2) / Dl) / 2) :
    fp * wo ^ 2 / xp = gp := by
  subst egp efp exp eDl
  grind

/-- For nonzero Dl and xm, the lower mode's oscillator strength times wo², divided by its squared frequency, equals the shift factor gm = (1 − (wo² − wc²)/Dl)/2. -/
theorem lower_mode_shift_factor_from_oscillator_strength (wo wc t Dl xm fm gm : ℝ) (hwo : 0 < wo) (hwc : 0 < wc) (ht : 0 < t) (hne : Dl ≠ 0)
    (hne1 : xm ≠ 0) (eDl : Dl = √((wo ^ 2 + wc ^ 2) ^ 2 - 4 * wo ^ 2 * wc ^ 2 * (cos t) ^ 2))
    (exm : xm = (wo ^ 2 + wc ^ 2 - Dl) / 2) (efm : fm = (-(xm - wc ^ 2 * (cos t) ^ 2)) / Dl)
    (egm : gm = (1 - (wo ^ 2 - wc ^ 2) / Dl) / 2) :
    fm * wo ^ 2 / xm = gm := by
  subst egm efm exm eDl
  grind

end OscillatorStrengthsAndShiftFactorsOf
